import Mathlib

/-!
# Thinning of a SiO₂ film on silicon in vacuum by out-diffusion of SiO

A uniform SiO₂ film of thickness xx on silicon is consumed at the interface by Si + SiO₂ → 2 SiO. Local equilibrium fixes the SiO concentration there at Cs. SiO diffuses quasi-steadily, with diffusivity Ds, to the free surface; z is the depth below that surface. At a perfect sink the surface concentration is zero, and the film's lifetime is proportional to 1/(Ds·Cs).

With bs = 1/(k_B T), Ds ∝ exp(−Es·bs) and Cs ∝ exp(−Hs·bs/2). Here Es is the activation energy of diffusion and Hs the reaction enthalpy per SiO₂ unit; both, and the prefactors, are temperature independent.

At an imperfect sink the desorption flux is vs·(c_s − u·Cs), where vs is the desorption velocity, c_s the concentration just inside the surface, and u·Cs the concentration in equilibrium with the surrounding gas. All variables are taken positive.
-/

open Real

namespace ThinningOfASioFilmOn

/-- For the linear SiO profile Cs·z/xx, the Fick flux toward the free surface, Ds times the derivative with respect to z, equals Ds·Cs/xx, independent of depth. -/
theorem flux_of_linear_profile (z xx Ds Cs : ℝ) (hz : 0 < z) (hxx : 0 < xx) (hDs : 0 < Ds) (hCs : 0 < Cs) :
    Ds * deriv (fun z ↦ Cs * z / xx) z = Ds * Cs / xx := by
  have hder : HasDerivAt (fun z ↦ Cs * z / xx) _ z :=
    ((hasDerivAt_id' _).const_mul Cs).div_const xx
  rw [hder.deriv]
  ring

/-- The logarithm of the lifetime's temperature factor, 1/(exp(−Es·bs)·exp(−Hs·bs/2)), has derivative Es + Hs/2 with respect to bs. This derivative is the activation energy of the lifetime. -/
theorem lifetime_activation_energy (bs Es Hs : ℝ) (hbs : 0 < bs) (hEs : 0 < Es) (hHs : 0 < Hs) :
    deriv (fun bs ↦ log (1 / (exp ((-Es) * bs) * exp ((-Hs) * bs / 2)))) bs = Es + Hs / 2 := by
  have hder : HasDerivAt (fun bs ↦ log (1 / (exp ((-Es) * bs) * exp ((-Hs) * bs / 2)))) _ bs :=
    ((hasDerivAt_const _ 1).fun_div (((hasDerivAt_id' _).const_mul (-Es)).exp.fun_mul (((hasDerivAt_id' _).const_mul (-Hs)).div_const 2).exp) (by positivity)).log (by positivity)
  rw [hder.deriv]
  field_simp
  ring

/-- With the surface concentration c_s = (Ds·Cs + vs·xx·u·Cs)/(Ds + vs·xx), the diffusion flux across the film, Ds·(Cs − c_s)/xx, equals Ds·(Cs − u·Cs)/(xx + Ds/vs). -/
theorem diffusion_flux_with_imperfect_sink (xx Ds Cs vs u : ℝ) (hxx : 0 < xx) (hDs : 0 < Ds) (hCs : 0 < Cs) (hvs : 0 < vs)
    (hu : 0 < u) :
    Ds * (Cs - (Ds * Cs + vs * xx * u * Cs) / (Ds + vs * xx)) / xx = Ds * (Cs - u * Cs) / (xx + Ds / vs) := by
  field_simp
  ring

/-- With the same surface concentration c_s = (Ds·Cs + vs·xx·u·Cs)/(Ds + vs·xx), the desorption flux vs·(c_s − u·Cs) also equals Ds·(Cs − u·Cs)/(xx + Ds/vs). -/
theorem desorption_flux_with_imperfect_sink (xx Ds Cs vs u : ℝ) (hxx : 0 < xx) (hDs : 0 < Ds) (hCs : 0 < Cs) (hvs : 0 < vs)
    (hu : 0 < u) :
    vs * ((Ds * Cs + vs * xx * u * Cs) / (Ds + vs * xx) - u * Cs) = Ds * (Cs - u * Cs) / (xx + Ds / vs) := by
  field_simp
  ring

end ThinningOfASioFilmOn
